import Mathlib

/-!
# Image intensity of an alternating phase mask with an etch error: two derivatives

A thin alternating phase mask has two equally transmitting spaces of width w per period p (image-side lengths). One is etched, giving a phase step of magnitude π + d, with d > 0 for too deep a trench. Under coherent axial illumination, an aberration-free lens passes only the orders 0 and ±1, with axial wave numbers k₀ and k₁. In scalar theory the image intensity is

I = I₀[(cos th − ee·sin uu)² + ee²·cos² uu],

with I₀ independent of position. Here th = 2πx/p, where x is the lateral distance from the centre of the unetched space. The defocus phase is uu = (k₀ − k₁)z, where z is the distance from focus, positive away from the lens. The signed amplitude ratio of the zero order to the first orders' standing wave is ee = (κ/2)·tan(d/2), with the space-width factor κ = bb/sin bb and bb = πw/p.
-/

open Real

namespace ImageIntensityOfAnAlternatingPhase

/-- For bb > 0 with sin bb ≠ 0, the derivative of the space-width factor κ = bb/sin bb with respect to bb is (sin bb − bb·cos bb)/sin² bb. -/
theorem space_width_factor_derivative (bb : ℝ) (hbb : 0 < bb) (hne : sin bb ≠ 0) (hne1 : (sin bb) ^ 2 ≠ 0) :
    deriv (fun bb ↦ bb / sin bb) bb = (sin bb - bb * cos bb) / (sin bb) ^ 2 := by
  have hder : HasDerivAt (fun bb ↦ bb / sin bb) _ bb :=
    (hasDerivAt_id' _).fun_div (hasDerivAt_id' _).sin hne
  rw [hder.deriv]
  ring

/-- At fixed defocus phase uu and amplitude ratio ee, the derivative of the normalized image intensity I/I₀ = (cos th − ee·sin uu)² + ee²·cos² uu with respect to the lateral coordinate th is −2·sin th·(cos th − ee·sin uu). -/
theorem normalized_intensity_lateral_derivative (th uu ee : ℝ) :
    deriv (fun th ↦ (cos th - ee * sin uu) ^ 2 + ee ^ 2 * (cos uu) ^ 2) th = (-2) * sin th * (cos th - ee * sin uu) := by
  have hder : HasDerivAt (fun th ↦ (cos th - ee * sin uu) ^ 2 + ee ^ 2 * (cos uu) ^ 2) _ th :=
    (((hasDerivAt_id' _).cos.sub_const (ee * sin uu)).fun_pow 2).add_const (ee ^ 2 * (cos uu) ^ 2)
  rw [hder.deriv]
  ring

end ImageIntensityOfAnAlternatingPhase
